import Mathlib

/-!
# Langmuir coverage and reaction rate of HF on a ZrO₂ surface

HF gas at fixed pressure adsorbs on identical sites of a model ZrO₂ surface, at most one molecule per site and without interaction between molecules. An adsorbed molecule can desorb or react with the oxide. The variable x is 1/(RT), with molar energies: Es is the activation energy of the reaction, Qs the heat of adsorption (positive when heat is released), and d = Qs − Es, taken as positive. The constant b is the temperature-independent prefactor of desorption divided by the adsorption rate per empty site. The coverage th is the occupied fraction of sites when adsorption and desorption balance.

If reaction also removes adsorbed HF and frees its site, the steady coverage is ths. Here fa is the adsorption rate per empty site, and kd and kr are the rate constants of desorption and reaction.
-/

open Real

namespace LangmuirCoverageAndReactionRateOf

/-- The derivative of the Langmuir coverage with respect to x = 1/(RT) is the heat of adsorption times the occupied fraction times the vacant fraction of sites. -/
theorem deriv_langmuir_coverage (x Es d b Qs th : ℝ) (hx : 0 < x) (hEs : 0 < Es) (hd : 0 < d) (hb : 0 < b)
    (eQs : Qs = Es + d) (eth : th = 1 / (1 + b * exp ((-Qs) * x))) :
    deriv (fun x ↦ 1 / (1 + b * exp ((-(Es + d)) * x))) x = Qs * th * (1 - th) := by
  subst eth eQs
  have hder : HasDerivAt (fun x ↦ 1 / (1 + b * exp ((-(Es + d)) * x))) _ x :=
    (hasDerivAt_const _ 1).fun_div ((((hasDerivAt_id' _).const_mul (-(Es + d))).exp.const_mul b).const_add 1) (by positivity)
  rw [hder.deriv]
  field_simp
  ring

/-- The logarithm of the equilibrium reaction rate, with the rate divided by its constant prefactor, has the derivative −Es + Qs(1 − th) with respect to x = 1/(RT). -/
theorem deriv_log_rate_eq_neg_activation_add_adsorption_term (x Es d b Qs th : ℝ) (hx : 0 < x) (hEs : 0 < Es) (hd : 0 < d) (hb : 0 < b)
    (eQs : Qs = Es + d) (eth : th = 1 / (1 + b * exp ((-Qs) * x))) :
    deriv (fun x ↦ log (exp ((-Es) * x) * (1 / (1 + b * exp ((-(Es + d)) * x))))) x = (-Es) + Qs * (1 - th) := by
  subst eth eQs
  have hder : HasDerivAt (fun x ↦ log (exp ((-Es) * x) * (1 / (1 + b * exp ((-(Es + d)) * x))))) _ x :=
    (((hasDerivAt_id' _).const_mul (-Es)).exp.fun_mul ((hasDerivAt_const _ 1).fun_div ((((hasDerivAt_id' _).const_mul (-(Es + d))).exp.const_mul b).const_add 1) (by positivity))).log (by positivity)
  rw [hder.deriv]
  field_simp
  ring

/-- At the coverage ths = fa/(fa + kd + kr), adsorption on vacant sites is as fast as the loss of adsorbed HF by desorption and reaction together. -/
theorem steady_coverage_satisfies_site_balance (fa kd kr ths : ℝ) (hfa : 0 < fa) (hkd : 0 < kd) (hkr : 0 < kr)
    (eths : ths = fa / (fa + kd + kr)) :
    fa * (1 - ths) = (kd + kr) * ths := by
  subst eths
  field_simp
  ring

/-- The reciprocal of the steady reaction rate kr·ths is the sum of the reciprocal rate at adsorption–desorption equilibrium, (1 + kd/fa)/kr, and the reciprocal adsorption rate per empty site, 1/fa. -/
theorem reciprocal_steady_rate_eq_equilibrium_add_adsorption (fa kd kr ths : ℝ) (hfa : 0 < fa) (hkd : 0 < kd) (hkr : 0 < kr)
    (eths : ths = fa / (fa + kd + kr)) :
    1 / (kr * ths) = (1 + kd / fa) / kr + 1 / fa := by
  subst eths
  field_simp

end LangmuirCoverageAndReactionRateOf
